import Mathlib

/-!
# Beat frequencies in laser monitoring of a masked GaAs etch

Coherent light of vacuum wavelength L falls normally on GaAs etched through a mask of initial thickness d, in gas of index 1. Reflections from mask and trenches interfere; each beat frequency is the time derivative of a round-trip optical path difference, divided by L. At time t the mask top has receded by u·t and the trench floor by v·t, with constant rates u and v (v > u in the etch). Measured from the initial mask top, the paths are 2ut for the mask top and 2(d + vt) for the floor. A transparent mask of real index n adds a reflection from the buried mask–GaAs interface, with path 2(ut + n(d − ut)) while ut < d. The expression 2(d + Nvt) is a wrong floor path: it weights the trench depth by the substrate index N, although the light there travels in gas.
-/

open Real

namespace BeatFrequenciesInLaserMonitoringOf

/-- With the wrong floor path 2(d + Nvt), the time derivative of the floor path minus the mask-top path, divided by the wavelength, is 2(Nv − u)/L. -/
theorem wrong_floor_path_beat_frequency (u v N d t L : ℝ) (hu : 0 < u) (hv : 0 < v) (hN : 0 < N) (hd : 0 < d) (ht : 0 < t)
    (hL : 0 < L) :
    deriv (fun t ↦ 2 * (d + N * v * t) - 2 * u * t) t / L = 2 * (N * v - u) / L := by
  have hder : HasDerivAt (fun t ↦ 2 * (d + N * v * t) - 2 * u * t) _ t :=
    ((((hasDerivAt_id' _).const_mul (N * v)).const_add d).const_mul 2).fun_sub ((hasDerivAt_id' _).const_mul (2 * u))
  rw [hder.deriv]
  ring

/-- When mask top and floor recede at the same rate u, the wrong floor path gives 2(N − 1)u/L for their beat frequency. -/
theorem wrong_floor_path_beat_frequency_at_equal_rates (u N d t L : ℝ) (hu : 0 < u) (hN : 0 < N) (hd : 0 < d) (ht : 0 < t) (hL : 0 < L) :
    deriv (fun t ↦ 2 * (d + N * u * t) - 2 * u * t) t / L = 2 * (N - 1) * u / L := by
  have hder : HasDerivAt (fun t ↦ 2 * (d + N * u * t) - 2 * u * t) _ t :=
    ((((hasDerivAt_id' _).const_mul (N * u)).const_add d).const_mul 2).fun_sub ((hasDerivAt_id' _).const_mul (2 * u))
  rw [hder.deriv]
  ring

/-- With the correct floor path 2(d + vt), the time derivative of the floor path minus the mask-top path, divided by the wavelength, is 2(v − u)/L. -/
theorem mask_top_and_floor_beat_frequency (u v d t L : ℝ) (hu : 0 < u) (hv : 0 < v) (hd : 0 < d) (ht : 0 < t) (hL : 0 < L) :
    deriv (fun t ↦ 2 * (d + v * t) - 2 * u * t) t / L = 2 * (v - u) / L := by
  have hder : HasDerivAt (fun t ↦ 2 * (d + v * t) - 2 * u * t) _ t :=
    ((((hasDerivAt_id' _).const_mul v).const_add d).const_mul 2).fun_sub ((hasDerivAt_id' _).const_mul (2 * u))
  rw [hder.deriv]
  ring

/-- For a transparent mask, the time derivative of the mask-top path minus the buried-interface path, divided by the wavelength, is 2nu/L. -/
theorem mask_top_and_buried_interface_beat_frequency (u n d t L : ℝ) (hu : 0 < u) (hn : 0 < n) (hd : 0 < d) (ht : 0 < t) (hL : 0 < L) :
    deriv (fun t ↦ 2 * u * t - 2 * (u * t + n * (d - u * t))) t / L = 2 * n * u / L := by
  have hder : HasDerivAt (fun t ↦ 2 * u * t - 2 * (u * t + n * (d - u * t))) _ t :=
    ((hasDerivAt_id' _).const_mul (2 * u)).fun_sub ((((hasDerivAt_id' _).const_mul u).fun_add ((((hasDerivAt_id' _).const_mul u).const_sub d).const_mul n)).const_mul 2)
  rw [hder.deriv]
  ring

/-- For a transparent mask, the time derivative of the correct floor path minus the buried-interface path, divided by the wavelength, is 2(v + (n − 1)u)/L. -/
theorem buried_interface_and_floor_beat_frequency (u v n d t L : ℝ) (hu : 0 < u) (hv : 0 < v) (hn : 0 < n) (hd : 0 < d) (ht : 0 < t)
    (hL : 0 < L) :
    deriv (fun t ↦ 2 * (d + v * t) - 2 * (u * t + n * (d - u * t))) t / L = 2 * (v + (n - 1) * u) / L := by
  have hder : HasDerivAt (fun t ↦ 2 * (d + v * t) - 2 * (u * t + n * (d - u * t))) _ t :=
    ((((hasDerivAt_id' _).const_mul v).const_add d).const_mul 2).fun_sub ((((hasDerivAt_id' _).const_mul u).fun_add ((((hasDerivAt_id' _).const_mul u).const_sub d).const_mul n)).const_mul 2)
  rw [hder.deriv]
  ring

end BeatFrequenciesInLaserMonitoringOf
